import Mathlib

/-!
# Radial moments and angular weights of multipole transitions in a model Rydberg atom

A spinless Rydberg electron moves in a Coulomb potential plus a core attraction −ℏ²β/(2mₑr²). The variable y is the effective angular momentum λ, with λ(λ+1) = l(l+1)−β; x is the effective principal quantum number ν = n−l+λ; L is the orbital quantum number l. All three are treated as positive reals. Lengths are in Bohr radii.

Kramers' recursion, ⟨r⁻¹⟩ = 1/ν² and the closed forms of the angular factors are taken as given. The weight of a rank-k transition l→l′ is 2l′+1 times the squared 3j symbol of l, k, l′ with zero projections. The dipole weights for l′ = l±1 are w₊ = (l+1)/(2l+1) and w₋ = l/(2l+1). For z-polarized light and initial sublevel m = 0, a dipole channel's total strength is 3⟨r²⟩ times the squared matrix element of cos θ.
-/

open Real

namespace RadialMomentsAndAngularWeightsOf

/-- The expression for ⟨r⟩ given by Kramers' recursion with ⟨r⁻¹⟩ = 1/ν² simplifies to [3ν² − λ(λ+1)]/2. -/
theorem mean_radius_from_kramers_recursion (x y : ℝ) (hx : 0 < x) (hy : 0 < y) :
    x ^ 2 / 2 * (3 - ((2 * y + 1) ^ 2 - 1) / (4 * x ^ 2)) = (3 * x ^ 2 - y * (y + 1)) / 2 := by
  field_simp
  ring

/-- The expression for ⟨r²⟩ given by Kramers' recursion with ⟨r⟩ = [3ν² − λ(λ+1)]/2 simplifies to ν²[5ν² + 1 − 3λ(λ+1)]/2. -/
theorem mean_square_radius_from_kramers_recursion (x y : ℝ) (hx : 0 < x) (hy : 0 < y) :
    x ^ 2 / 3 * (5 * (3 * x ^ 2 - y * (y + 1)) / 2 - ((2 * y + 1) ^ 2 - 4) / 2) = x ^ 2 * (5 * x ^ 2 + 1 - 3 * y * (y + 1)) / 2 := by
  ring

/-- Raising l by one multiplies the upward dipole weight w₊ by 1 − 1/[(l+1)(2l+3)]. -/
theorem upward_dipole_weight_ratio_on_raising_l (L : ℝ) (hL : 0 < L) :
    (L + 2) / (2 * L + 3) / ((L + 1) / (2 * L + 1)) = 1 - 1 / ((L + 1) * (2 * L + 3)) := by
  field_simp
  ring

/-- Raising l by one multiplies the downward dipole weight w₋ by 1 + 1/[l(2l+3)]. -/
theorem downward_dipole_weight_ratio_on_raising_l (L : ℝ) (hL : 0 < L) :
    (L + 1) / (2 * L + 3) / (L / (2 * L + 1)) = 1 + 1 / (L * (2 * L + 3)) := by
  field_simp
  ring

/-- For m = 0, the squared matrix element of cos θ for l → l+1, (l+1)²/[4(l+1)² − 1], divided by that for l → l−1, l²/(4l² − 1), equals 1 − 1/[l²(2l+3)], provided the denominators are nonzero. -/
theorem ratio_of_squared_dipole_angular_elements_at_m_zero (L : ℝ) (hL : 0 < L) (hne : L ^ 2 / (4 * L ^ 2 - 1) ≠ 0) (hne1 : 4 * (L + 1) ^ 2 - 1 ≠ 0)
    (hne2 : 4 * L ^ 2 - 1 ≠ 0) :
    (L + 1) ^ 2 / (4 * (L + 1) ^ 2 - 1) / (L ^ 2 / (4 * L ^ 2 - 1)) = 1 - 1 / (L ^ 2 * (2 * L + 3)) := by
  grind

/-- The ratio of upward to downward dipole strength for m = 0, written as (l+1)²(2l−1)/[l²(2l+3)], equals 1 − 1/[l²(2l+3)]. -/
theorem channel_strength_ratio_at_m_zero_as_one_minus_fraction (L : ℝ) (hL : 0 < L) :
    (L + 1) ^ 2 * (2 * L - 1) / (L ^ 2 * (2 * L + 3)) = 1 - 1 / (L ^ 2 * (2 * L + 3)) := by
  field_simp
  ring

/-- The factor l(l−1)/[4(4l² − 1)], which is one sixth of the quadrupole weight for l → l−2, equals 1/16 minus (4l−1)/[16(4l² − 1)], provided the denominators are nonzero. -/
theorem downward_quadrupole_factor_offset_from_one_sixteenth (L : ℝ) (hL : 0 < L) (hne : 4 * (4 * L ^ 2 - 1) ≠ 0) (hne1 : 16 * (4 * L ^ 2 - 1) ≠ 0) :
    L * (L - 1) / (4 * (4 * L ^ 2 - 1)) = 1 / 16 - (4 * L - 1) / (16 * (4 * L ^ 2 - 1)) := by
  grind

/-- The closed forms of the quadrupole (k = 2) weights for l → l+2, l → l and l → l−2 add up to 1, provided their denominators are nonzero. -/
theorem quadrupole_weights_sum_to_one (L : ℝ) (hL : 0 < L) (hne : (2 * L - 1) * (2 * L + 3) ≠ 0)
    (hne1 : 2 * (2 * L - 1) * (2 * L + 1) ≠ 0) :
    3 * (L + 1) * (L + 2) / (2 * (2 * L + 1) * (2 * L + 3)) + L * (L + 1) / ((2 * L - 1) * (2 * L + 3)) + 3 * L * (L - 1) / (2 * (2 * L - 1) * (2 * L + 1)) = 1 := by
  grind

end RadialMomentsAndAngularWeightsOf
